import Mathlib

/-!
# Avalanche breakdown of p-n junctions: current share, voltage and scaling

A reverse-biased p-n junction breaks down by avalanche. In the field F an electron creates A·F^pw electron-hole pairs per unit path, and a hole k times as many. The integral of the electron coefficient along the electrons' path, from its start, is t, and y is the electron share of the current density there.

For an abrupt one-sided junction with k = 1, lnA, lnK and lnWa are the logarithms of A, of K = qN/ε (elementary charge q, doping N, permittivity ε) and of the depletion width at breakdown.

Two diodes with equal pw and k are then compared. Their field falls with distance x from the junction at the rate Kp·x^(p−1). The logarithms of the ratios, second diode to first, are lnrho for A, lnkap for Kp, lnlam for length and lnbet for field.
-/

open Real

namespace AvalancheBreakdownOfPNJunctions

/-- For unequal ionisation coefficients of electrons and holes, the given exponential expression for the electron share y satisfies dy/dt = (1 − k)y + k. -/
theorem electron_current_share_rate_equation (t k y : ℝ) (ht : 0 < t) (hk : 0 < k) (hne : 1 - k ≠ 0)
    (ey : y = k / (1 - k) * (exp ((1 - k) * t) - 1)) :
    deriv (fun t ↦ k / (1 - k) * (exp ((1 - k) * t) - 1)) t = (1 - k) * y + k := by
  subst ey
  have hder : HasDerivAt (fun t ↦ k / (1 - k) * (exp ((1 - k) * t) - 1)) _ t :=
    (((hasDerivAt_id' _).const_mul (1 - k)).exp.sub_const 1).const_mul (k / (1 - k))
  rw [hder.deriv]
  field_simp
  ring

/-- With the given depletion width W at breakdown, the logarithm of the voltage K·W²/2 is linear in lnA and lnK. The voltage varies as A to the power −2/(pw + 1) and as K to the power −(pw − 1)/(pw + 1). -/
theorem log_breakdown_voltage_of_abrupt_junction (pw lnA lnK lnWa : ℝ) (hpw : 0 < pw)
    (elnWa : lnWa = (log (pw + 1) - lnA - pw * lnK) / (pw + 1)) :
    lnK + 2 * lnWa - log 2 = (-log 2) + 2 * (log (pw + 1) - lnA) / (pw + 1) - (pw - 1) / (pw + 1) * lnK := by
  subst elnWa
  field_simp
  ring

/-- With the given length and field ratios, the ratio of A times the field ratio to the power pw equals the inverse of the length ratio. This is the condition for both diodes to have the same ionisation integral. -/
theorem scale_factors_preserve_ionisation_integral (pw p lnrho lnkap lnlam lnbet : ℝ) (hpw : 0 < pw) (hp : 0 < p)
    (elnlam : lnlam = (-(lnrho + pw * lnkap)) / (p * pw + 1))
    (elnbet : lnbet = lnkap + p * lnlam) :
    lnrho + pw * lnbet = -lnlam := by
  subst elnbet elnlam
  field_simp
  ring

/-- The voltage ratio of the two diodes, which is the field ratio times the length ratio, varies as the ratio of A to the power −(p + 1)/(p·pw + 1) and as the ratio of Kp to the power −(pw − 1)/(p·pw + 1). -/
theorem log_breakdown_voltage_ratio_of_scaled_diodes (pw p lnrho lnkap lnlam lnbet : ℝ) (hpw : 0 < pw) (hp : 0 < p)
    (elnlam : lnlam = (-(lnrho + pw * lnkap)) / (p * pw + 1))
    (elnbet : lnbet = lnkap + p * lnlam) :
    lnbet + lnlam = (-(p + 1)) / (p * pw + 1) * lnrho - (pw - 1) / (p * pw + 1) * lnkap := by
  subst elnbet elnlam
  field_simp
  ring

end AvalancheBreakdownOfPNJunctions
